import Mathlib

/-!
# Two prefactors in the Gaspari–Gyorffy formula for the Hopfield parameter

The Hopfield parameter η = N⟨|I|²⟩ measures electron–phonon coupling. Here I is the matrix element of the gradient of a rigidly displaced spherical muffin-tin potential, ⟨…⟩ is the Fermi-surface average, and N is the density of states per spin and atom. Rydberg units are used, so a free electron of wave number k has energy k². In the theorems, kq is the Fermi wave number κ, deriv (fun kq ↦ kq ^ 2) kq is d(k²)/dk at κ, Om is the cell volume Ω per atom, and sig is the transport cross section σ. The following expressions are taken as premises. For a single scatterer, the Fermi-surface weight of one partial wave (l, m) is (4π)²/(2π)³ · κ² divided by d(k²)/dk at κ. For free electrons, N = Ωκ/(4π²), and for a weak potential in the Born approximation, ⟨|I|²⟩ = 8πκ²σ/Ω².
-/

open Real

namespace TwoPrefactorsInTheGaspariGyorffy

/-- For κ > 0, the single-scatterer partial-wave weight, (4π)²/(2π)³ · κ² divided by the nonzero slope d(k²)/dk at κ, equals κ/π. -/
theorem single_scatterer_weight_eq_fermi_wave_number_div_pi (kq : ℝ) (hkq : 0 < kq) (hne : deriv (fun kq ↦ kq ^ 2) kq ≠ 0) :
    (4 * π) ^ 2 / (2 * π) ^ 3 * kq ^ 2 / deriv (fun kq ↦ kq ^ 2) kq = kq / π := by
  have hder : HasDerivAt (fun kq ↦ kq ^ 2) _ kq :=
    (hasDerivAt_id' _).fun_pow 2
  rw [hder.deriv]
  field_simp
  ring

/-- For positive κ, Ω and σ, the product of the free-electron density of states N = Ωκ/(4π²) and the mean squared matrix element 8πκ²σ/Ω² equals κ⁴σ/(2π³N). -/
theorem free_electron_hopfield_in_terms_of_transport_cross_section (kq Om sig : ℝ) (hkq : 0 < kq) (hOm : 0 < Om) (hsig : 0 < sig) :
    Om * kq / (4 * π ^ 2) * 8 * π * kq ^ 2 * sig / Om ^ 2 = kq ^ 4 * sig / (2 * π ^ 3 * (Om * kq / (4 * π ^ 2))) := by
  field_simp
  ring

end TwoPrefactorsInTheGaspariGyorffy
